import Mathlib

/-!
# Drain share of the channel charge in a transistor with a damaged segment at the drain

An n-type transistor channel has a damaged segment that ends at the drain. Mobility and width are constant within the segment and within the rest of the channel. Source and drain are at equal voltages, so the areal electron charge density is uniform. In the quasi-static approximation, the drain share is the average over the channel charge of a weight g. This weight is the integral of 1/(mobility × width) from the source to a given point, divided by the same integral over the whole channel.

r is the mobility outside the segment divided by the mobility inside it, and s is the segment length divided by the channel length. P0 is the drain share for uniform width. The width ratio is the segment's width divided by the width of the rest of the channel.
-/

open Real

namespace DrainShareOfTheChannelCharge

/-- For uniform width, the drain share P0 is the sum of half the damaged fraction, s/2, and the term (1 − s)/(2(1 + (r − 1)s)). -/
theorem drain_share_eq_half_segment_fraction_add_remainder (r s P0 : ℝ) (hr : 0 < r) (hs : 0 < s) (hne : 2 * (1 + (r - 1) * s) ≠ 0)
    (eP0 : P0 = (1 + (r - 1) * s ^ 2) / (2 * (1 + (r - 1) * s))) :
    s / 2 + (1 - s) / (2 * (1 + (r - 1) * s)) = P0 := by
  subst eP0
  grind

/-- For uniform width, the derivative of the drain share with respect to the damaged fraction s is −(r − 1)/2 at s = 0. -/
theorem deriv_drain_share_at_zero_segment_length (r : ℝ) (hr : 0 < r) (hne : 2 * (1 + (r - 1) * 0) ≠ 0) :
    deriv (fun s ↦ (1 + (r - 1) * s ^ 2) / (2 * (1 + (r - 1) * s))) 0 = (-(r - 1)) / 2 := by
  have hder : HasDerivAt (fun s ↦ (1 + (r - 1) * s ^ 2) / (2 * (1 + (r - 1) * s))) _ 0 :=
    ((((hasDerivAt_id' _).fun_pow 2).const_mul (r - 1)).const_add 1).fun_div ((((hasDerivAt_id' _).const_mul (r - 1)).const_add 1).const_mul 2) (by positivity)
  rw [hder.deriv]
  ring

/-- For uniform width, the derivative of the drain share with respect to the damaged fraction s is (1 − 1/r)/2 at s = 1, where the segment fills the channel. -/
theorem deriv_drain_share_at_full_segment_length (r : ℝ) (hr : 0 < r) (hne : 2 * (1 + (r - 1) * 1) ≠ 0) :
    deriv (fun s ↦ (1 + (r - 1) * s ^ 2) / (2 * (1 + (r - 1) * s))) 1 = (1 - 1 / r) / 2 := by
  have hder : HasDerivAt (fun s ↦ (1 + (r - 1) * s ^ 2) / (2 * (1 + (r - 1) * s))) _ 1 :=
    ((((hasDerivAt_id' _).fun_pow 2).const_mul (r - 1)).const_add 1).fun_div ((((hasDerivAt_id' _).const_mul (r - 1)).const_add 1).const_mul 2) (by positivity)
  rw [hder.deriv]
  grind

/-- For uniform width and a damaged fraction of 1/(1 + √r), the drain share equals the damaged fraction. -/
theorem drain_share_eq_segment_fraction_at_inv_one_add_sqrt (r : ℝ) (hr : 0 < r) (hne : 2 * (1 + (r - 1) * (1 / (1 + √r))) ≠ 0) :
    (1 + (r - 1) * (1 / (1 + √r)) ^ 2) / (2 * (1 + (r - 1) * (1 / (1 + √r)))) = 1 / (1 + √r) := by
  grind

/-- At a width ratio of 1, the drain share formula for a segment of different width gives the uniform-width share P0. -/
theorem drain_share_with_width_ratio_one_eq_uniform_width_share (r s P0 : ℝ) (hr : 0 < r) (hs : 0 < s) (hne : 2 * (1 + (r - 1) * s) ≠ 0)
    (hne1 : 2 * (1 - s + 1 * s) * (1 - s + r * s / 1) ≠ 0)
    (eP0 : P0 = (1 + (r - 1) * s ^ 2) / (2 * (1 + (r - 1) * s))) :
    1 / 2 + s * (1 - s) * (1 - r / 1) / (2 * (1 - s + 1 * s) * (1 - s + r * s / 1)) = P0 := by
  subst eP0
  grind

/-- When the width ratio is √r, the drain share is 1/2 for every damaged fraction s allowed by the hypotheses. -/
theorem drain_share_eq_half_at_width_ratio_sqrt_mobility_ratio (r s : ℝ) (hr : 0 < r) (hs : 0 < s)
    (hne : 2 * (1 - s + √r * s) * (1 - s + r * s / √r) ≠ 0) :
    1 / 2 + s * (1 - s) * (√r - r / √r) / (2 * (1 - s + √r * s) * (1 - s + r * s / √r)) = 1 / 2 := by
  norm_num

end DrainShareOfTheChannelCharge
